import Mathlib

/-!
# Iterated perturbation theory for a half-filled level with non-zero hybridisation

A half-filled, paramagnetic localised level with interaction u > 0 is coupled to a particle–hole symmetric bath with hybridisation Δ (h1 in the theorems). The frequency z is physically iω; the theorems take it real and positive. The Weiss field is G₀ = 1/(z−Δ), and the Green's function is G = 1/(z−Δ−Σ). Iterated perturbation theory sets the self-energy in imaginary time τ to Σ(τ) = u²G₀(τ)³. Without hybridisation G₀(τ) = −1/2, and g is the deviation from this value: G₀(τ) = −1/2 + g.

On the Bethe lattice with half bandwidth D, self-consistency requires Δ = D²G/4. For a gapped solution at zero temperature, G₀ has a pole w/z of weight w, and self-consistency becomes 1/w = 1 + λ/w³, with λ = D²/u².
-/

open Real

namespace IteratedPerturbationTheoryForAHalf

/-- For positive z and u and non-zero denominators, the Green's function of the isolated level, with poles of weight 1/2 at ±u/2, equals 1/(z − Σ) with Σ = u²/(4z). -/
theorem atomic_two_pole_sum_eq_self_energy_form (z u : ℝ) (hz : 0 < z) (hu : 0 < u) (hne : z - u / 2 ≠ 0)
    (hne1 : z - u ^ 2 / (4 * z) ≠ 0) :
    1 / 2 / (z - u / 2) + 1 / 2 / (z + u / 2) = 1 / (z - u ^ 2 / (4 * z)) := by
  grind

/-- For g > 0, the cube of the Weiss field G₀(τ) = −1/2 + g equals −1/8 + 3g/4 − 3g²/2 + g³. -/
theorem weiss_field_cube_expansion (g : ℝ) (hg : 0 < g) :
    ((-1) / 2 + g) ^ 3 = (-1) / 8 + 3 * g / 4 - 3 * g ^ 2 / 2 + g ^ 3 := by
  ring

/-- At fixed z > 0, the derivative of the Weiss field 1/(z − Δ) with respect to the hybridisation Δ is 1/z² at Δ = 0. -/
theorem weiss_field_deriv_at_zero_hybridisation (z : ℝ) (hz : 0 < z) (hne : z - 0 ≠ 0) :
    deriv (fun h1 ↦ 1 / (z - h1)) 0 = 1 / z ^ 2 := by
  have hder : HasDerivAt (fun h1 ↦ 1 / (z - h1)) _ 0 :=
    (hasDerivAt_const _ 1).fun_div ((hasDerivAt_id' _).const_sub z) (by positivity)
  rw [hder.deriv]
  ring

/-- For a pole weight w > 0, the value λ = w²(1 − w) satisfies the self-consistency equation 1 + λ/w³ = 1/w. -/
theorem pole_weight_relation_satisfies_self_consistency (w : ℝ) (hw : 0 < w) :
    1 + w ^ 2 * (1 - w) / w ^ 3 = 1 / w := by
  field_simp
  ring

end IteratedPerturbationTheoryForAHalf
